import Mathlib

/-!
# Parabolic growth and stress relaxation of an oxide film on silicon

An oxide film grows on flat, rigid silicon in steam at constant temperature and pressure, starting from zero thickness. Growth is limited by quasi-steady diffusion of water through the oxide, with diffusivity Dw. The water concentration is Cw at the oxide surface and zero at the silicon interface, and Nw is the number of water molecules consumed per volume of oxide formed. The film thickness is hg.

Each layer forms with in-plane stress s0, equal in both lateral directions and here tensile (positive), and then relaxes at fixed in-plane strain as an isotropic Maxwell solid with Young's modulus Ey, Poisson ratio nu and shear viscosity eta. Its stress is sg, measured from the hydrostatic state, and its relaxation time is trel = 6·eta·(1 − nu)/Ey. The time t counts from the start of growth for the thickness, and from the layer's formation for the stress.
-/

open Real

namespace ParabolicGrowthAndStressRelaxationOf

/-- An oxide thickness that follows the parabolic law √(2·Dw·Cw·t/Nw) grows at the rate Dw·Cw/(Nw·hg), inversely proportional to the thickness reached. -/
theorem oxide_thickness_growth_rate (t Dw Cw Nw hg : ℝ) (ht : 0 < t) (hDw : 0 < Dw) (hCw : 0 < Cw) (hNw : 0 < Nw)
    (ehg : hg = √(2 * Dw * Cw * t / Nw)) :
    deriv (fun t ↦ √(2 * Dw * Cw * t / Nw)) t = Dw * Cw / (Nw * hg) := by
  subst ehg
  have hder : HasDerivAt (fun t ↦ √(2 * Dw * Cw * t / Nw)) _ t :=
    (((hasDerivAt_id' _).const_mul (2 * Dw * Cw)).div_const Nw).sqrt (by positivity)
  rw [hder.deriv]
  ring

/-- A layer stress that decays exponentially from s0 with the relaxation time trel changes at the rate −sg·Ey/(6·eta·(1 − nu)), in proportion to the stress that remains. -/
theorem layer_stress_relaxation_rate (t s0 eta Ey nu trel sg : ℝ) (ht : 0 < t) (hs0 : 0 < s0) (heta : 0 < eta) (hEy : 0 < Ey)
    (hnu : 0 < nu) (hne : trel ≠ 0) (hne1 : 6 * eta * (1 - nu) / Ey ≠ 0)
    (hne2 : 6 * eta * (1 - nu) ≠ 0) (etrel : trel = 6 * eta * (1 - nu) / Ey)
    (esg : sg = s0 * exp ((-t) / trel)) :
    deriv (fun t ↦ s0 * exp ((-t) / (6 * eta * (1 - nu) / Ey))) t = (-sg) * Ey / (6 * eta * (1 - nu)) := by
  subst esg etrel
  have hder : HasDerivAt (fun t ↦ s0 * exp ((-t) / (6 * eta * (1 - nu) / Ey))) _ t :=
    ((hasDerivAt_id' _).fun_neg.div_const (6 * eta * (1 - nu) / Ey)).exp.const_mul s0
  rw [hder.deriv]
  field_simp

end ParabolicGrowthAndStressRelaxationOf
